import Mathlib

/-!
# Barrier at a bonded GaAs interface under applied voltage

Two identical, uniformly doped n-type GaAs crystals are bonded at a plane that holds a fixed negative trapped charge. On each side of the plane lies a depletion layer, treated in the depletion approximation: the donor charge is uniform within the layer and the charge density is zero beyond it.

Ps is the barrier potential at zero applied voltage, that is, the potential of the neutral bulk minus that of the interface. Us is the applied voltage, the potential of the positive bulk minus that of the negative bulk. For 0 ≤ Us ≤ 4·Ps, the potential difference between bulk and interface is Ps·(1 − Us/(4·Ps))² on the negative side and Ps·(1 + Us/(4·Ps))² on the positive side.
-/

open Real

namespace BarrierAtABondedGaasInterface

/-- The barrier potential on the positive side minus the barrier potential on the negative side equals the applied voltage. -/
theorem barrier_difference_eq_applied_voltage (Ps Us : ℝ) (hPs : 0 < Ps) (hUs : 0 < Us) :
    Ps * (1 + Us / (4 * Ps)) ^ 2 - Ps * (1 - Us / (4 * Ps)) ^ 2 = Us := by
  field_simp
  ring

/-- The derivative of the negative-side barrier potential with respect to the applied voltage is −(1 − Us/(4·Ps))/2. -/
theorem deriv_negative_side_barrier_wrt_voltage (Ps Us : ℝ) (hPs : 0 < Ps) (hUs : 0 < Us) :
    deriv (fun Us ↦ Ps * (1 - Us / (4 * Ps)) ^ 2) Us = (-(1 - Us / (4 * Ps))) / 2 := by
  have hder : HasDerivAt (fun Us ↦ Ps * (1 - Us / (4 * Ps)) ^ 2) _ Us :=
    ((((hasDerivAt_id' _).div_const (4 * Ps)).const_sub 1).fun_pow 2).const_mul Ps
  rw [hder.deriv]
  grind

end BarrierAtABondedGaasInterface
